import Mathlib

/-!
# Spin relaxation of a boron acceptor through its upper hole states

A boron acceptor in strained silicon has a lower pair of hole states, a and b, and an upper pair, u and v. Each pair consists of time-reversed partners. A hole is lifted from the lower to the upper pair by absorbing a phonon and falls back by emitting one. State u decays to a at the rate g1 and to b at the rate g2. The magnetic field is neglected in the decay rates, so v decays to b at the rate g1 and to a at the rate g2. The symbol z is the Boltzmann factor exp(−Δ/kT), where Δ is the energy distance between the centres of the pairs. By detailed balance, with the Zeeman splitting neglected, a hole in a is lifted to u at the rate z·g1 and to v at the rate z·g2. There is no direct exchange between u and v.
-/

open Real

namespace SpinRelaxationOfABoronAcceptor

/-- The rate of lifting from a to u, less the part that falls back to a, equals z·g1·g2/(g1 + g2). This is the transfer rate from a to b through u. -/
theorem transfer_rate_through_one_upper_state (g1 g2 z : ℝ) (hg1 : 0 < g1) (hg2 : 0 < g2) (hz : 0 < z) :
    z * g1 - g1 * z * g1 / (g1 + g2) = z * g1 * g2 / (g1 + g2) := by
  field_simp
  ring

/-- The probability that a hole lifted from a falls back to a, summed over the paths through u and v, is 1/2 + (g1 − g2)²/(2(g1 + g2)²). -/
theorem return_probability_through_upper_pair (g1 g2 : ℝ) (hg1 : 0 < g1) (hg2 : 0 < g2) :
    g1 / (g1 + g2) * (g1 / (g1 + g2)) + g2 / (g1 + g2) * (g2 / (g1 + g2)) = 1 / 2 + (g1 - g2) ^ 2 / (2 * (g1 + g2) ^ 2) := by
  field_simp
  ring

end SpinRelaxationOfABoronAcceptor
